import Mathlib

/-!
# Weighted edge currents in a transistor mesh and the electron drift-diffusion gradient

A transistor mesh has drain D, source S, body contact B and free nodes a, b, c, d. The conventional currents along its edges are j1 (D→b), j2 (b→a), j3 (a→S), j4 (D→d), j5 (d→c), j6 (c→S), j7 (a→c), j8 (b→d) and j9 (d→B). The numbers wa, wb, wc, wd are weights at the free nodes; the weight is 1 at D and 0 at S and B. Each edge current is multiplied by the weight at its start minus the weight at its end.

For nondegenerate electrons, the density relative to a fixed reference density is written as eᵛu, where v is the electrostatic potential divided by the thermal voltage. The sample profile is v = b1·x² and u = cos(b2·x), with position x and constants b1 and b2, all positive. It describes a density where the cosine is positive.
-/

open Real

namespace WeightedEdgeCurrentsInATransistor

/-- The weighted sum of the edge currents equals the current j1 + j4 from the drain into the mesh, plus the net current out of each free node times the weight of that node. -/
theorem weighted_current_sum_eq_drain_current_add_weighted_node_outflows (j1 j2 j3 j4 j5 j6 j7 j8 j9 wa wb wc wd : ℝ) :
    j1 * (1 - wb) + j2 * (wb - wa) + j3 * wa + j4 * (1 - wd) + j5 * (wd - wc) + j6 * wc + j7 * (wa - wc) + j8 * (wb - wd) + j9 * wd = j1 + j4 + wa * (j3 + j7 - j2) + wb * (j2 + j8 - j1) + wc * (j6 - j5 - j7) + wd * (j5 + j9 - j8 - j4) := by
  ring

/-- For v = b1·x² and u = cos(b2·x), the gradient of the relative density eᵛu minus the drift term eᵛu·dv/dx equals eᵛ·du/dx. -/
theorem density_gradient_sub_drift_term_for_sample_profile (x b1 b2 : ℝ) (hx : 0 < x) (hb1 : 0 < b1) (hb2 : 0 < b2) :
    deriv (fun x ↦ exp (b1 * x ^ 2) * cos (b2 * x)) x - exp (b1 * x ^ 2) * cos (b2 * x) * deriv (fun x ↦ b1 * x ^ 2) x = exp (b1 * x ^ 2) * deriv (fun x ↦ cos (b2 * x)) x := by
  have hder1 : HasDerivAt (fun x ↦ exp (b1 * x ^ 2) * cos (b2 * x)) _ x :=
    (((hasDerivAt_id' _).fun_pow 2).const_mul b1).exp.fun_mul ((hasDerivAt_id' _).const_mul b2).cos
  have hder2 : HasDerivAt (fun x ↦ b1 * x ^ 2) _ x :=
    ((hasDerivAt_id' _).fun_pow 2).const_mul b1
  have hder3 : HasDerivAt (fun x ↦ cos (b2 * x)) _ x :=
    ((hasDerivAt_id' _).const_mul b2).cos
  rw [hder1.deriv, hder2.deriv, hder3.deriv]
  ring

end WeightedEdgeCurrentsInATransistor
